import Mathlib

/-!
# Algebraic steps in Feynman's variational bound on the polaron energy

In the Fröhlich polaron model, an electron in a parabolic band couples to dispersionless longitudinal optical phonons with dimensionless strength g (usually α). Energies and frequencies are in units of the phonon energy and frequency. Feynman's bound on the ground-state energy replaces the phonons by a fictitious particle attached to the electron by a spring: w is its frequency with the electron fixed, v the frequency of the relative vibration when both move.

The following expressions are taken as given. A path mode of imaginary-time frequency nu has the trial-action kernel K = nu²(nu²+v²)/(nu²+w²). At zero temperature, the trial free-energy shift is 3(v−w)/2, and the mean excess of trial over free action per unit imaginary time is 3(v²−w²)/(4v). For weak coupling, with v = w(1+η), sq = √(1+w) and q = (sq−1)/(sq+1), the bound is −g + 3wη²/4 − gqη to second order.
-/

open Real

namespace AlgebraicStepsInFeynmanSVariational

/-- For positive v, w and nu, the inverse 1/K of the trial kernel is the sum of the free-motion term w²/(v²·nu²) and the relative-vibration term (v²−w²)/(v²(nu²+v²)). -/
theorem inverse_trial_kernel_partial_fractions (v w nu : ℝ) (hv : 0 < v) (hw : 0 < w) (hnu : 0 < nu) :
    (nu ^ 2 + w ^ 2) / (nu ^ 2 * (nu ^ 2 + v ^ 2)) = w ^ 2 / (v ^ 2 * nu ^ 2) + (v ^ 2 - w ^ 2) / (v ^ 2 * (nu ^ 2 + v ^ 2)) := by
  field_simp
  ring

/-- For positive v and w, the trial free-energy shift 3(v−w)/2 minus the mean excess action per unit imaginary time, 3(v²−w²)/(4v), equals 3(v−w)²/(4v). -/
theorem trial_free_energy_minus_mean_excess_action (v w : ℝ) (hv : 0 < v) (hw : 0 < w) :
    3 * (v - w) / 2 - 3 * (v ^ 2 - w ^ 2) / (4 * v) = 3 * (v - w) ^ 2 / (4 * v) := by
  field_simp
  ring

/-- Let g and sq be positive, with w = sq²−1 nonzero and q = (sq−1)/(sq+1). At η = 2gq/(3w), the second-order part 3wη²/4 − gqη of the weak-coupling bound equals −g²(sq−1)/(3(sq+1)³). -/
theorem weak_coupling_second_order_energy_term (g sq : ℝ) (hg : 0 < g) (hsq : 0 < sq) (hne : 3 * (sq ^ 2 - 1) ≠ 0) :
    3 * (sq ^ 2 - 1) * (2 * g * (sq - 1) / (sq + 1) / (3 * (sq ^ 2 - 1))) ^ 2 / 4 - g * (2 * g * (sq - 1) / (sq + 1) / (3 * (sq ^ 2 - 1))) * (sq - 1) / (sq + 1) = (-g ^ 2) * (sq - 1) / (3 * (sq + 1) ^ 3) := by
  grind

end AlgebraicStepsInFeynmanSVariational
